import Mathlib

/-!
# Polaron Wigner crystal: background screening and melting density

Electrons in a linear, isotropic ionic crystal form a lattice of polarons, each in a sphere of rigid, uniform, positive background. Units are Gaussian.

De and Db are the fields that the electron and the background would produce in vacuum, taken along one common direction. einf and es are the high-frequency and static relative permittivities, and kap = (1/einf − 1/es)/(4π). The longitudinal lattice polarisation, scaled so that its coupling to the field De + Db is −(polarisation)·(De + Db), is pp + kap·Db; pp is thus its part beyond the static response to the background. Energy densities exclude the kinetic energy of the lattice.

For melting, M1 is the polaron mass, q2 the squared elementary charge, ep the static relative permittivity and hb the reduced Planck constant. By the Lindemann criterion, the crystal melts when the root-mean-square displacement of a polaron reaches the fraction d of the sphere radius.
-/

open Real

namespace PolaronWignerCrystalBackgroundScreeningAnd

/-- The energy density of electron, background and lattice equals that of the electron and lattice alone, with polarisation pp, plus an electron–background term and a background self-energy term. Both added terms are screened by the static permittivity. -/
theorem energy_density_split_by_shifted_polarisation (einf es De Db pp kap : ℝ) (heinf : 0 < einf) (hes : 0 < es) (hDe : 0 < De)
    (hDb : 0 < Db) (hpp : 0 < pp) (hne : 2 * kap ≠ 0)
    (ekap : kap = (1 / einf - 1 / es) / (4 * π)) :
    (De + Db) ^ 2 / (8 * π * einf) - (pp + kap * Db) * (De + Db) + (pp + kap * Db) ^ 2 / (2 * kap) = De ^ 2 / (8 * π * einf) - pp * De + pp ^ 2 / (2 * kap) + De * Db / (4 * π * es) + Db ^ 2 / (8 * π * es) := by
  subst ekap
  grind

/-- For one polaron per sphere of the critical radius 9·ep·hb²/(4·d⁴·M1·q2), the number density is 16·d¹²/(243π) times the cube of M1·q2/(ep·hb²). -/
theorem melting_density_from_critical_radius (M1 q2 ep hb d : ℝ) (hM1 : 0 < M1) (hq2 : 0 < q2) (hep : 0 < ep) (hhb : 0 < hb)
    (hd : 0 < d) :
    3 / (4 * π * (9 * ep * hb ^ 2 / (4 * d ^ 4 * M1 * q2)) ^ 3) = 16 * d ^ 12 / (243 * π) * (M1 * q2 / (ep * hb ^ 2)) ^ 3 := by
  field_simp
  ring

end PolaronWignerCrystalBackgroundScreeningAnd
